import Mathlib

/-!
# Scaling flow of disordered electrons near two dimensions

Noninteracting electrons move in a disordered conductor of dimension 2 + ep, with ep small and positive. A cube of side L has the dimensionless conductance per spin g, in units of e²/h, and t = 1/(2πg). The variable l is ln(L/L₀), where L₀ is the starting length.

The leading-order flow equations for t ≪ 1 are premises:
• orthogonal class (time reversal and spin rotation symmetry kept): dt/dl = −ep·t + 2t²
• unitary class (time reversal broken, spin conserved): dt/dl = −ep·t + 2t³
• symplectic class (time reversal kept, spin rotation symmetry broken): dt/dl = −ep·t − t²

In the symplectic theorem, v is the value of 1/t at L₀, and S is the value of t at l.
-/

open Real

namespace ScalingFlowOfDisorderedElectronsNear

/-- For the orthogonal class, the derivative of the flow rate −ep·t + 2t² with respect to t equals ep at the fixed point t = ep/2. -/
theorem orthogonal_flow_slope_at_fixed_point (ep : ℝ) (hep : 0 < ep) :
    deriv (fun t ↦ (-ep) * t + 2 * t ^ 2) (ep / 2) = ep := by
  have hder : HasDerivAt (fun t ↦ (-ep) * t + 2 * t ^ 2) _ (ep / 2) :=
    ((hasDerivAt_id' _).const_mul (-ep)).fun_add (((hasDerivAt_id' _).fun_pow 2).const_mul 2)
  rw [hder.deriv]
  ring

/-- For the unitary class, the derivative of the flow rate −ep·t + 2t³ with respect to t equals 2·ep at the fixed point t = √(ep/2). -/
theorem unitary_flow_slope_at_fixed_point (ep : ℝ) (hep : 0 < ep) :
    deriv (fun t ↦ (-ep) * t + 2 * t ^ 3) (√(ep / 2)) = 2 * ep := by
  have hder : HasDerivAt (fun t ↦ (-ep) * t + 2 * t ^ 3) _ (√(ep / 2)) :=
    ((hasDerivAt_id' _).const_mul (-ep)).fun_add (((hasDerivAt_id' _).fun_pow 3).const_mul 2)
  rw [hder.deriv]
  rw [Real.sq_sqrt (by positivity)]
  ring

/-- For the symplectic class, the explicit solution t = 1/(−1/ep + (v + 1/ep)·exp(ep·l)) satisfies the flow equation −dt/dl = ep·t + t². -/
theorem symplectic_solution_satisfies_flow (ep l v S : ℝ) (hep : 0 < ep) (hl : 0 < l) (hv : 0 < v)
    (hne : (-1) / ep + (v + 1 / ep) * exp (ep * l) ≠ 0)
    (eS : S = 1 / ((-1) / ep + (v + 1 / ep) * exp (ep * l))) :
    -deriv (fun l ↦ 1 / ((-1) / ep + (v + 1 / ep) * exp (ep * l))) l = ep * S + S ^ 2 := by
  subst eS
  have hder : HasDerivAt (fun l ↦ 1 / ((-1) / ep + (v + 1 / ep) * exp (ep * l))) _ l :=
    (hasDerivAt_const _ 1).fun_div ((((hasDerivAt_id' _).const_mul ep).exp.const_mul (v + 1 / ep)).const_add ((-1) / ep)) hne
  rw [hder.deriv]
  field_simp
  ring

end ScalingFlowOfDisorderedElectronsNear
